import Mathlib

/-!
# Polarisability of hydrogenic donors and the Clausius–Mossotti relation in a dielectric host

Donors of number density Nd lie in a continuous host of permittivity ep = κε₀ (SI units). Each binds an electron of mass ms in the potential −Z·q²/(4π·ep·r), where q is the elementary charge, Z the strength of the attraction and r the distance from the donor. The ground state is proportional to exp(−r/a), with orbit radius a; hb is ħ. First-order perturbation theory in a static field gives the polarisability α = 9·ms·q²·a⁴/(2·hb²), taken here as a premise.

The donors interact as isotropically distributed point dipoles with equal mean moments. With Ef the macroscopic electric field and P the donor polarisation, the local field is Ef + P/(3·ep), and P equals Nd·α times this field. The doped crystal has permittivity ep + P/Ef. The dimensionless parameter x is Nd·α/(3·ep). The theorems check algebraic steps of this model.
-/

open Real

namespace PolarisabilityOfHydrogenicDonorsAndThe

/-- For the radius a = 4π·ep·hb²/(Z·ms·q²), the term hb²/(ms·a·r), which arises from the kinetic energy acting on exp(−r/a), equals the magnitude Z·q²/(4π·ep·r) of the screened Coulomb potential energy. -/
theorem kinetic_term_matches_coulomb_term_at_bohr_radius (r ms hb q ep Z : ℝ) (hr : 0 < r) (hms : 0 < ms) (hhb : 0 < hb) (hq : 0 < q)
    (hep : 0 < ep) (hZ : 0 < Z) :
    hb ^ 2 / (ms * (4 * π * ep * hb ^ 2 / (Z * ms * q ^ 2)) * r) = Z * q ^ 2 / (4 * π * ep * r) := by
  field_simp

/-- With the mass expressed through the radius as ms = 4π·ep·hb²/(Z·q²·a), the binding energy hb²/(2·ms·a²) equals Z·q²/(8π·ep·a). -/
theorem binding_energy_in_terms_of_radius (a hb q ep Z : ℝ) (ha : 0 < a) (hhb : 0 < hb) (hq : 0 < q) (hep : 0 < ep) (hZ : 0 < Z) :
    hb ^ 2 / (2 * (4 * π * ep * hb ^ 2 / (Z * q ^ 2 * a)) * a ^ 2) = Z * q ^ 2 / (8 * π * ep * a) := by
  field_simp
  ring

/-- With ms = 4π·ep·hb²/(Z·q²·a), the polarisability 9·ms·q²·a⁴/(2·hb²) equals 4π·ep·(9/2)·a³/Z. -/
theorem polarisability_in_terms_of_radius (a hb q ep Z : ℝ) (ha : 0 < a) (hhb : 0 < hb) (hq : 0 < q) (hep : 0 < ep) (hZ : 0 < Z) :
    9 * (4 * π * ep * hb ^ 2 / (Z * q ^ 2 * a)) * q ^ 2 * a ^ 4 / (2 * hb ^ 2) = 4 * π * ep * (9 / 2) * a ^ 3 / Z := by
  field_simp

/-- With Nd·α written as 3·ep·x and x ≠ 1, the polarisation P = 3·ep·x·Ef/(1 − x) satisfies the self-consistency condition P = Nd·α·(Ef + P/(3·ep)). -/
theorem polarisation_solves_local_field_equation (ep Ef x : ℝ) (hep : 0 < ep) (hEf : 0 < Ef) (hx : 0 < x) (hne : 1 - x ≠ 0) :
    3 * ep * x * (Ef + 3 * ep * x * Ef / (1 - x) / (3 * ep)) = 3 * ep * x * Ef / (1 - x) := by
  field_simp
  ring

/-- For α = 4π·ep·(9/2)·a³/Z, the parameter x = Nd·α/(3·ep) equals 6π·Nd·a³/Z, in which the explicit factor ep has cancelled. -/
theorem local_field_parameter_in_terms_of_density_and_radius (a ep Z Nd : ℝ) (ha : 0 < a) (hep : 0 < ep) (hZ : 0 < Z) (hNd : 0 < Nd) :
    Nd * 4 * π * ep * (9 / 2) * a ^ 3 / Z / (3 * ep) = 6 * π * Nd * a ^ 3 / Z := by
  field_simp
  ring

/-- For x ≠ 1, the host permittivity ep plus the donor contribution P/Ef = 3·ep·x/(1 − x) equals ep·(1 + 2x)/(1 − x). -/
theorem effective_permittivity_of_doped_crystal (ep x : ℝ) (hep : 0 < ep) (hx : 0 < x) (hne : 1 - x ≠ 0) :
    ep + 3 * ep * x / (1 - x) = ep * (1 + 2 * x) / (1 - x) := by
  field_simp
  ring

/-- For x ≠ 1, the ratio ρ = (1 + 2x)/(1 − x) of the doped crystal's permittivity to the host's satisfies the Clausius–Mossotti relation (ρ − 1)/(ρ + 2) = x. -/
theorem permittivity_ratio_satisfies_clausius_mossotti (x : ℝ) (hx : 0 < x) (hne : (1 + 2 * x) / (1 - x) + 2 ≠ 0) (hne1 : 1 - x ≠ 0) :
    ((1 + 2 * x) / (1 - x) - 1) / ((1 + 2 * x) / (1 - x) + 2) = x := by
  field_simp
  ring

end PolarisabilityOfHydrogenicDonorsAndThe
